import Mathlib

/-!
# Thermal emptying of a trap level in a semiconductor

A trap in the band gap of a semiconductor loses its electron by thermal emission to the conduction band and is refilled by hole emission, which lifts an electron from the valence band into the trap. Free carriers are absent. The electron emission rate a and the hole emission rate r are constant, tt is the time, and fsol is the probability at time tt that a trap filled at time zero holds its electron.

The limiting depth is the depth below the conduction-band edge at which the electron emission time constant 1/a equals the measurement time t_m. It is w · log(B · w²), where w = kT is the thermal energy and B = 16π m σ t_m / h³, with the electron mass m and the electron capture cross-section σ both independent of temperature.
-/

open Real

namespace ThermalEmptyingOfATrapLevel

/-- The time derivative of the given trap occupancy equals the refilling rate times the probability that the trap is empty, minus the electron emission rate times the occupancy. -/
theorem trap_occupancy_satisfies_rate_equation (a r tt fsol : ℝ) (ha : 0 < a) (hr : 0 < r) (htt : 0 < tt)
    (efsol : fsol = r / (a + r) + a / (a + r) * exp ((-(a + r)) * tt)) :
    deriv (fun tt ↦ r / (a + r) + a / (a + r) * exp ((-(a + r)) * tt)) tt = (-a) * fsol + r * (1 - fsol) := by
  subst efsol
  have hder : HasDerivAt (fun tt ↦ r / (a + r) + a / (a + r) * exp ((-(a + r)) * tt)) _ tt :=
    (((hasDerivAt_id' _).const_mul (-(a + r))).exp.const_mul (a / (a + r))).const_add (r / (a + r))
  rw [hder.deriv]
  field_simp
  ring

/-- The derivative of the limiting depth with respect to the thermal energy kT, at fixed B, is log(B · w²) + 2. -/
theorem deriv_limiting_depth_wrt_thermal_energy (w B : ℝ) (hw : 0 < w) (hB : 0 < B) :
    deriv (fun w ↦ w * log (B * w ^ 2)) w = log (B * w ^ 2) + 2 := by
  have hder : HasDerivAt (fun w ↦ w * log (B * w ^ 2)) _ w :=
    (hasDerivAt_id' _).fun_mul ((((hasDerivAt_id' _).fun_pow 2).const_mul B).log (by positivity))
  rw [hder.deriv]
  field_simp
  ring

end ThermalEmptyingOfATrapLevel
